import Mathlib

/-!
# Guided TE modes of a vacuum trench: two steps of the mode count

A vacuum trench of width w lies between solid, nonmagnetic walls with real refractive index n = 1 − d, where 0 < d < 1. Light of vacuum wavelength λ is guided along the depth of the trench, with its electric field parallel to the trench line (TE). Across the trench, the field of a guided mode oscillates with wavenumber κ in the vacuum and decays at the rate γ in the walls.

The symbol q stands for (πw/λ)√(1 − n²). The angle t, between 0 and π/2, is defined by κw/2 = q cos t and γw/2 = q sin t. A guided mode occurs where the mode function q cos t − t equals an integer multiple of π/2.
-/

open Real

namespace GuidedTeModesOfAVacuum

/-- The derivative of the mode function q cos t − t with respect to the angle t, at fixed q, is −q sin t − 1. -/
theorem deriv_mode_function (q t : ℝ) (hq : 0 < q) (ht : 0 < t) :
    deriv (fun t ↦ q * cos t - t) t = (-q) * sin t - 1 := by
  have hder : HasDerivAt (fun t ↦ q * cos t - t) _ t :=
    ((hasDerivAt_id' _).cos.const_mul q).fun_sub (hasDerivAt_id' _)
  rw [hder.deriv]
  ring

/-- The squared index of the vacuum minus that of the wall, 1 − (1 − d)², equals 2d(1 − d/2). -/
theorem vacuum_wall_index_sq_difference (d : ℝ) (hd : 0 < d) :
    1 - (1 - d) ^ 2 = 2 * d * (1 - d / 2) := by
  ring

end GuidedTeModesOfAVacuum
